import Mathlib

/-!
# Abrasion of a passive metal: bare fraction and potential drop

A metal in an oxidising slurry has no external circuit. Abrasion keeps a fraction f of its area bare, and a passive film covers the rest. Both areas share one potential and obey the same Tafel laws, except that bare area carries K > 1 times the passive anodic current density. Anodic and cathodic currents balance. The potential then lies below its fully passive value by D = B ln G, where G = 1 + f(K − 1) and B = b_a·b_c/(b_a + b_c), with anodic and cathodic Tafel slopes b_a, b_c per factor e.

Passive area is stripped at rate r and bare area regains its film at rate 1/τ, so df/dt = r(1 − f) − f/τ.

In the theorems, kx is the single quantity K − 1, y is the bare fraction f, x = rτ, and z = t/τ is dimensionless time. log is the natural logarithm.
-/

open Real

namespace AbrasionOfAPassiveMetalBare

/-- The scaled potential drop D/B = ln(1 + y(K − 1)) has derivative K − 1 with respect to the bare fraction y at y = 0. -/
theorem initial_slope_of_scaled_potential_drop (kx : ℝ) (hkx : 0 < kx) :
    deriv (fun y ↦ log (1 + y * kx)) 0 = kx := by
  have hder : HasDerivAt (fun y ↦ log (1 + y * kx)) _ 0 :=
    (((hasDerivAt_id' _).mul_const kx).const_add 1).log (by positivity)
  rw [hder.deriv]
  ring

/-- For x > 0 and z > 0, the bare fraction f(z) = (x/(1 + x))·(1 − exp(−(1 + x)z)) satisfies the dimensionless equation for stripping and film regrowth, df/dz = x(1 − f) − f. -/
theorem bare_fraction_transient_satisfies_rate_equation (z x : ℝ) (hz : 0 < z) (hx : 0 < x) :
    deriv (fun z ↦ x / (1 + x) * (1 - exp ((-(1 + x)) * z))) z = x * (1 - x / (1 + x) * (1 - exp ((-(1 + x)) * z))) - x / (1 + x) * (1 - exp ((-(1 + x)) * z)) := by
  have hder : HasDerivAt (fun z ↦ x / (1 + x) * (1 - exp ((-(1 + x)) * z))) _ z :=
    (((hasDerivAt_id' _).const_mul (-(1 + x))).exp.const_sub 1).const_mul (x / (1 + x))
  rw [hder.deriv]
  field_simp
  ring

/-- With the steady bare fraction f = x/(1 + x) inserted, the anodic current factor G = 1 + f(K − 1) equals (1 + Kx)/(1 + x), where K = 1 + kx. -/
theorem anodic_factor_at_steady_bare_fraction (kx x : ℝ) (hkx : 0 < kx) (hx : 0 < x) :
    1 + x / (1 + x) * kx = (1 + (1 + kx) * x) / (1 + x) := by
  field_simp
  ring

end AbrasionOfAPassiveMetalBare
